import Mathlib

/-!
# Stillinger–Weber three-body energy of one site: neighbour shells and the preferred angle

An atom with Zs neighbours has the Stillinger–Weber three-body energy E = K Σ_{j<k} g_j g_k (cos θ_jk + cc)², with K > 0, radial weights g_j, bond angles θ_jk and preferred cosine −cc (normally −1/3). The squared factor has Legendre coefficients C₀ = cc²+1/3, C₁ = 2cc, C₂ = 2/3.

The theorems are algebraic steps that take two results as premises. First, the separable form: E = (K/2) Σ_l C_l(S_l−D), where D = Σ_j g_j² and S_l = Σ_{j,k} g_j g_k P_l(cos θ_jk). Second, symmetry gives S₁ = S₂ = 0 for the regular shells (tetrahedron, octahedron, cube), so with unit weights E/K = [Zs²(cc²+1/3) − Zs(1+cc)²]/2.

The symbol w is the weight of a fifth neighbour added to a regular tetrahedron of unit weights, and dl is the shift cc − 1/3.
-/

open Real

namespace StillingerWeberThreeBodyEnergyOf

/-- The number of bond angles, Zs(Zs−1)/2, minus the 10·Zs terms of the separable form (nine moments and D, each a sum over the neighbours) equals Zs(Zs−21)/2. -/
theorem pair_count_minus_separable_term_count (Zs : ℝ) (hZs : 0 < Zs) :
    Zs * (Zs - 1) / 2 - 10 * Zs = Zs * (Zs - 21) / 2 := by
  ring

/-- At cc = 1/3, the separable expression for E/K of a regular shell with unit weights reduces to (2/9)·Zs·(Zs−4). -/
theorem regular_shell_energy_at_one_third (Zs : ℝ) (hZs : 0 < Zs) :
    (Zs ^ 2 * ((1 / 3) ^ 2 + 1 / 3) - Zs * (1 + 1 / 3) ^ 2) / 2 = 2 / 9 * Zs * (Zs - 4) := by
  ring

/-- At cc = 1/3, with the values S₀ = (4+w)², D = 4+w² and S₁ = S₂ = w² for a tetrahedron plus a fifth neighbour, the separable expression for E/K equals 16w/9. -/
theorem fifth_neighbour_energy_linear_in_weight (w : ℝ) (hw : 0 < w) :
    2 / 9 * ((4 + w) ^ 2 - 4 * (4 + w ^ 2)) + 2 / 3 * w ^ 2 = 16 * w / 9 := by
  ring

/-- The three Legendre coefficients of the angular factor add up to (1+cc)². -/
theorem sum_of_legendre_coefficients (cc : ℝ) :
    cc ^ 2 + 1 / 3 + 2 * cc + 2 / 3 = (1 + cc) ^ 2 := by
  ring

/-- For the regular tetrahedron with unit weights, E/K summed over the six pairs with cosine −1/3 equals the separable expression with Zs = 4, for every cc. -/
theorem tetrahedron_pair_sum_eq_separable_form (cc : ℝ) :
    6 * (cc - 1 / 3) ^ 2 = (4 ^ 2 * (cc ^ 2 + 1 / 3) - 4 * (1 + cc) ^ 2) / 2 := by
  ring

/-- For the regular octahedron with unit weights, E/K summed over the twelve right angles and three opposite pairs equals the separable expression with Zs = 6, for every cc. -/
theorem octahedron_pair_sum_eq_separable_form (cc : ℝ) :
    12 * cc ^ 2 + 3 * (cc - 1) ^ 2 = (6 ^ 2 * (cc ^ 2 + 1 / 3) - 6 * (1 + cc) ^ 2) / 2 := by
  ring

/-- For the cube with unit weights, E/K summed over twelve pairs with cosine 1/3, twelve with cosine −1/3 and four opposite pairs equals the separable expression with Zs = 8, for every cc. -/
theorem cube_pair_sum_eq_separable_form (cc : ℝ) :
    12 * (cc + 1 / 3) ^ 2 + 12 * (cc - 1 / 3) ^ 2 + 4 * (cc - 1) ^ 2 = (8 ^ 2 * (cc ^ 2 + 1 / 3) - 8 * (1 + cc) ^ 2) / 2 := by
  ring

/-- Changing cc from 1/3 to 1/3 + dl changes the separable expression for E/K of a regular shell with unit weights by exactly Zs(Zs−4)·dl/3 + Zs(Zs−1)·dl²/2. -/
theorem regular_shell_energy_change_with_preferred_angle (dl Zs : ℝ) (hZs : 0 < Zs) :
    (Zs ^ 2 * ((1 / 3 + dl) ^ 2 + 1 / 3) - Zs * (1 + (1 / 3 + dl)) ^ 2) / 2 - (Zs ^ 2 * ((1 / 3) ^ 2 + 1 / 3) - Zs * (1 + 1 / 3) ^ 2) / 2 = Zs * (Zs - 4) * dl / 3 + Zs * (Zs - 1) * dl ^ 2 / 2 := by
  ring

end StillingerWeberThreeBodyEnergyOf
